import Mathlib

/-!
# Damped parametric oscillator: the coefficients of the Mathieu form

A damped oscillator with modulated stiffness obeys ẍ + 2γẋ + ω₀²(1 + h cos Ωt)x = 0. Substituting x = exp(−γt)·y and θ = Ωt/2 gives d²y/dθ² + [4(ω₀² − γ² + hω₀² cos 2θ)/Ω²]·y = 0. The theorems are algebraic identities for this coefficient of y and for δ = 1 − 4(ω₀² − γ²)/Ω².

In both, w is the natural angular frequency ω₀. In the first, Wp is the pump angular frequency Ω, gg the amplitude damping rate γ, hh the modulation depth h, and th the phase θ. In the second, damping and detuning carry a positive scale factor lam: γ is lam·gg, and the detuning ε = Ω − 2ω₀ is lam·ee. There Wl is Ω and dll is δ.
-/

open Real

namespace DampedParametricOscillatorTheCoefficientsOf

/-- The coefficient 4(ω₀² − γ² + hω₀² cos 2θ)/Ω² equals 1 − δ + 2q cos 2θ, with δ = 1 − 4(ω₀² − γ²)/Ω² and q = 2hω₀²/Ω². -/
theorem stiffness_coefficient_in_mathieu_form (w Wp gg hh th : ℝ) (hw : 0 < w) (hWp : 0 < Wp) (hgg : 0 < gg) (hhh : 0 < hh) :
    4 * (w ^ 2 - gg ^ 2 + hh * w ^ 2 * cos (2 * th)) / Wp ^ 2 = 1 - (1 - 4 * (w ^ 2 - gg ^ 2) / Wp ^ 2) + 2 * (2 * hh * w ^ 2 / Wp ^ 2) * cos (2 * th) := by
  ring

/-- For a nonzero pump frequency Ω = 2ω₀ + ε, the parameter δ = 1 − 4(ω₀² − γ²)/Ω² equals (4ω₀ε + ε² + 4γ²)/Ω², where ε = lam·ee and γ = lam·gg. -/
theorem mathieu_delta_in_terms_of_detuning_and_damping (w gg lam ee Wl dll : ℝ) (hw : 0 < w) (hgg : 0 < gg) (hlam : 0 < lam) (hne : Wl ^ 2 ≠ 0)
    (eWl : Wl = 2 * w + lam * ee) (edll : dll = 1 - 4 * (w ^ 2 - lam ^ 2 * gg ^ 2) / Wl ^ 2) :
    dll = (4 * w * lam * ee + lam ^ 2 * ee ^ 2 + 4 * lam ^ 2 * gg ^ 2) / Wl ^ 2 := by
  subst edll eWl
  grind

end DampedParametricOscillatorTheCoefficientsOf
